import Mathlib

/-!
# Critical coupling of an absorbing nanowire in a waveguide ring

A nanowire lies on a single-mode ring waveguide, fed from a straight waveguide (the bus) through a lossless point coupler. Light circulates one way, without reflection. The coupler has real self-coupling amplitude r and power coupling 1 − r². The wire, of length L and power attenuation coefficient α, has single-pass field transmission a = exp(−αL/2). Physically, 0 < r, a < 1.

If only the wire is lossy, on resonance it absorbs the fraction A₀ = (1 − a²)(1 − r²)/(1 − ra)² of the input power, and the bus has amplitude transmission f₀ = (r − a)/(1 − ra). The symbol d denotes a positive value of f₀.

With background loss, the wire sits halfway round, between two bare arcs that each transmit the power fraction b. On resonance it then absorbs the fraction η = b(1 − a²)(1 − r²)/(1 − rab)².
-/

open Real

namespace CriticalCouplingOfAnAbsorbingNanowire

/-- On resonance, the absorbed fraction A₀ equals 1 − f₀², one minus the power fraction transmitted in the bus. -/
theorem resonant_absorption_eq_one_sub_transmission (r a : ℝ) (hr : 0 < r) (ha : 0 < a) (hne : (1 - r * a) ^ 2 ≠ 0) (hne1 : 1 - r * a ≠ 0) :
    (1 - a ^ 2) * (1 - r ^ 2) / (1 - r * a) ^ 2 = 1 - ((r - a) / (1 - r * a)) ^ 2 := by
  grind

/-- At critical coupling, r = a, the resonant absorption A₀ equals 1. -/
theorem resonant_absorption_eq_one_at_critical_coupling (a : ℝ) (ha : 0 < a) (hne : (1 - a * a) ^ 2 ≠ 0) :
    (1 - a ^ 2) * (1 - a ^ 2) / (1 - a * a) ^ 2 = 1 := by
  grind

/-- The derivative of the resonant amplitude transmission f₀ with respect to the self-coupling r, at fixed a, is (1 − a²)/(1 − ra)². -/
theorem deriv_resonant_amplitude_wrt_self_coupling (r a : ℝ) (hr : 0 < r) (ha : 0 < a) (hne : 1 - r * a ≠ 0) (hne1 : (1 - r * a) ^ 2 ≠ 0) :
    deriv (fun r ↦ (r - a) / (1 - r * a)) r = (1 - a ^ 2) / (1 - r * a) ^ 2 := by
  have hder : HasDerivAt (fun r ↦ (r - a) / (1 - r * a)) _ r :=
    ((hasDerivAt_id' _).sub_const a).fun_div (((hasDerivAt_id' _).mul_const a).const_sub 1) hne
  rw [hder.deriv]
  ring

/-- For the self-coupling r = (a + d)/(1 + ad), which corresponds to f₀ = d, the power coupling 1 − r² equals (1 − a²)(1 − d²)/(1 + ad)². -/
theorem power_coupling_for_given_resonant_amplitude (a d : ℝ) (ha : 0 < a) (hd : 0 < d) :
    1 - ((a + d) / (1 + a * d)) ^ 2 = (1 - a ^ 2) * (1 - d ^ 2) / (1 + a * d) ^ 2 := by
  field_simp
  ring

/-- The power fractions lost in the first bare arc, 1 − b, in the wire, b(1 − a²), and in the second bare arc, ba²(1 − b), add up to the round-trip loss 1 − a²b². -/
theorem arc_and_wire_losses_sum_to_round_trip_loss (a b : ℝ) (ha : 0 < a) (hb : 0 < b) :
    1 - b + b * (1 - a ^ 2) + b * a ^ 2 * (1 - b) = 1 - a ^ 2 * b ^ 2 := by
  ring

/-- With background loss and self-coupling r = ab, the fraction η of the input power that the wire absorbs on resonance equals b(1 − a²)/(1 − a²b²). -/
theorem wire_absorption_at_critical_coupling_with_background_loss (a b : ℝ) (ha : 0 < a) (hb : 0 < b) (hne : (1 - a * b * a * b) ^ 2 ≠ 0)
    (hne1 : 1 - a ^ 2 * b ^ 2 ≠ 0) :
    b * (1 - a ^ 2) * (1 - (a * b) ^ 2) / (1 - a * b * a * b) ^ 2 = b * (1 - a ^ 2) / (1 - a ^ 2 * b ^ 2) := by
  field_simp

end CriticalCouplingOfAnAbsorbingNanowire
